import Mathlib

/-!
# Shot noise and Pauli principle in a one-dimensional ballistic MOSFET

Electrons pass from the source of a ballistic MOSFET over a fixed barrier in a single one-dimensional subband whose bottom lies at the barrier top. Electrons above the barrier top are all transmitted, those below are all reflected, and the drain injects none. The source is in equilibrium at temperature T, and its states are filled independently of each other, each with at most one electron.

Energies are measured from the barrier top in units of kT: x is the electron energy and y the source Fermi level. The occupancy of a state is f = 1/(1 + exp(x − y)). The Fano factor φ = S/(2qI), with the current I, its one-sided low-frequency spectral density S and the elementary charge q, is then φ = 1/[(1 + exp(−y)) log(1 + exp y)].
-/

open Real

namespace ShotNoiseAndPauliPrincipleIn

/-- For an energy x above the barrier top, the derivative of the occupancy f with respect to the Fermi level y is f(1 − f). -/
theorem deriv_occupancy_fermi_level_eq_mul_one_sub (x y : ℝ) (hx : 0 < x) :
    deriv (fun y ↦ 1 / (1 + exp (x - y))) y = 1 / (1 + exp (x - y)) * (1 - 1 / (1 + exp (x - y))) := by
  have hder : HasDerivAt (fun y ↦ 1 / (1 + exp (x - y))) _ y :=
    (hasDerivAt_const _ 1).fun_div (((hasDerivAt_id' _).const_sub x).exp.const_add 1) (by positivity)
  rw [hder.deriv]
  field_simp
  ring

/-- The derivative of the reciprocal Fano factor 1/φ with respect to the Fermi level y is 1 − exp(−y) log(1 + exp y). -/
theorem deriv_inverse_fano_factor_fermi_level (y : ℝ) :
    deriv (fun y ↦ (1 + exp (-y)) * log (1 + exp y)) y = 1 - exp (-y) * log (1 + exp y) := by
  have hder : HasDerivAt (fun y ↦ (1 + exp (-y)) * log (1 + exp y)) _ y :=
    ((hasDerivAt_id' _).fun_neg.exp.const_add 1).fun_mul (((hasDerivAt_id' _).exp.const_add 1).log (by positivity))
  rw [hder.deriv]
  simp only [Real.exp_add, Real.exp_sub, Real.exp_neg]
  field_simp
  ring

end ShotNoiseAndPauliPrincipleIn
